import Mathlib

/-!
# Adatom density and residence time on a circular island with a step-edge barrier

Atoms land at uniform flux Fs on a circular island of fixed radius Rs, diffuse independently with coefficient Ds, and leave only by descending over the edge. The following formulas are taken as given. With step-edge barrier length ls, the steady adatom density at distance r from the centre is n(r) = Fs·(Rs² − r² + 2·Rs·ls)/(4·Ds). An atom landing at r stays for the mean time n(r)/Fs. The mean residence time ts is the diffusion part Rs²/(8·Ds) plus the edge part Rs·ls/(2·Ds), whose share is ws = 4·ls/(Rs+4·ls). On a square lattice of spacing aa, with terrace hop rate v per neighbour and edge hop rate vp, Ds = v·aa² and ls = aa·(v/vp−1), the straight-step value. In these rates, the term of ts containing vp has the share us = 4·(ls+aa)/(Rs+4·ls). All parameters are positive.
-/

open Real

namespace AdatomDensityAndResidenceTimeOn

/-- The radial derivative of the adatom density is n′(r) = −Fs·r/(2·Ds), which does not contain the barrier length. -/
theorem density_slope_independent_of_barrier_length (r Rs ls Ds Fs : ℝ) (hr : 0 < r) (hRs : 0 < Rs) (hls : 0 < ls) (hDs : 0 < Ds)
    (hFs : 0 < Fs) :
    deriv (fun r ↦ Fs / (4 * Ds) * (Rs ^ 2 - r ^ 2 + 2 * Rs * ls)) r = (-Fs) * r / (2 * Ds) := by
  have hder : HasDerivAt (fun r ↦ Fs / (4 * Ds) * (Rs ^ 2 - r ^ 2 + 2 * Rs * ls)) _ r :=
    ((((hasDerivAt_id' _).fun_pow 2).const_sub (Rs ^ 2)).add_const (2 * Rs * ls)).const_mul (Fs / (4 * Ds))
  rw [hder.deriv]
  ring

/-- The adatom density satisfies the edge condition n(Rs) = −ls·n′(Rs). -/
theorem density_satisfies_edge_condition (Rs ls Ds Fs : ℝ) (hRs : 0 < Rs) (hls : 0 < ls) (hDs : 0 < Ds) (hFs : 0 < Fs) :
    Fs / (4 * Ds) * (Rs ^ 2 - Rs ^ 2 + 2 * Rs * ls) = (-ls) * deriv (fun r ↦ Fs / (4 * Ds) * (Rs ^ 2 - r ^ 2 + 2 * Rs * ls)) Rs := by
  have hder : HasDerivAt (fun r ↦ Fs / (4 * Ds) * (Rs ^ 2 - r ^ 2 + 2 * Rs * ls)) _ Rs :=
    ((((hasDerivAt_id' _).fun_pow 2).const_sub (Rs ^ 2)).add_const (2 * Rs * ls)).const_mul (Fs / (4 * Ds))
  rw [hder.deriv]
  ring

/-- With Ds = v·aa² and ls = aa·(v/vp − 1), the mean residence time equals ρ·(ρ − 4)/(8·v) + ρ/(2·vp), where ρ = Rs/aa. -/
theorem residence_time_in_terms_of_hop_rates (Rs aa v vp : ℝ) (hRs : 0 < Rs) (haa : 0 < aa) (hv : 0 < v) (hvp : 0 < vp) :
    Rs ^ 2 / (8 * (v * aa ^ 2)) + Rs * (aa * (v / vp - 1)) / (2 * (v * aa ^ 2)) = Rs / aa * (Rs / aa - 4) / (8 * v) + Rs / aa / (2 * vp) := by
  field_simp
  ring

/-- The edge-rate term of the residence time, written as Rs·(ls + aa)/(2·Ds), divided by the mean residence time ts equals us. -/
theorem share_of_edge_rate_term (Rs ls Ds aa ts us : ℝ) (hRs : 0 < Rs) (hls : 0 < ls) (hDs : 0 < Ds) (haa : 0 < aa)
    (ets : ts = Rs ^ 2 / (8 * Ds) + Rs * ls / (2 * Ds))
    (eus : us = 4 * (ls + aa) / (Rs + 4 * ls)) :
    Rs * (ls + aa) / (2 * Ds) / ts = us := by
  subst eus ets
  field_simp
  ring

/-- Doubling the island radius at fixed diffusion coefficient and barrier length multiplies the mean residence time by 4 − 2·ws, where ws is the original edge share. -/
theorem residence_time_factor_for_doubled_radius (Rs ls Ds ts ws : ℝ) (hRs : 0 < Rs) (hls : 0 < ls) (hDs : 0 < Ds)
    (ets : ts = Rs ^ 2 / (8 * Ds) + Rs * ls / (2 * Ds)) (ews : ws = 4 * ls / (Rs + 4 * ls)) :
    ((2 * Rs) ^ 2 / (8 * Ds) + 2 * Rs * ls / (2 * Ds)) / ts = 4 - 2 * ws := by
  subst ews ets
  field_simp
  ring

/-- Setting the barrier length to zero at fixed radius and diffusion coefficient multiplies the mean residence time by 1 − ws, where ws is the original edge share. -/
theorem residence_time_factor_for_removed_barrier (Rs ls Ds ts ws : ℝ) (hRs : 0 < Rs) (hls : 0 < ls) (hDs : 0 < Ds)
    (ets : ts = Rs ^ 2 / (8 * Ds) + Rs * ls / (2 * Ds)) (ews : ws = 4 * ls / (Rs + 4 * ls)) :
    (Rs ^ 2 / (8 * Ds) + Rs * 0 / (2 * Ds)) / ts = 1 - ws := by
  subst ews ets
  field_simp
  ring

/-- At fixed barrier length and lattice spacing, the derivative of the share us with respect to the island radius is −4·(ls + aa)/(Rs + 4·ls)². -/
theorem radius_derivative_of_edge_rate_share (Rs ls aa : ℝ) (hRs : 0 < Rs) (hls : 0 < ls) (haa : 0 < aa) :
    deriv (fun Rs ↦ 4 * (ls + aa) / (Rs + 4 * ls)) Rs = (-4) * (ls + aa) / (Rs + 4 * ls) ^ 2 := by
  have hder : HasDerivAt (fun Rs ↦ 4 * (ls + aa) / (Rs + 4 * ls)) _ Rs :=
    (hasDerivAt_const _ (4 * (ls + aa))).fun_div ((hasDerivAt_id' _).add_const (4 * ls)) (by positivity)
  rw [hder.deriv]
  ring

/-- The mean stay n(0)/Fs of an atom landing at the centre is 2 − ws times the mean residence time ts. -/
theorem mean_stay_for_landing_at_centre (Rs ls Ds Fs ts ws : ℝ) (hRs : 0 < Rs) (hls : 0 < ls) (hDs : 0 < Ds) (hFs : 0 < Fs)
    (ets : ts = Rs ^ 2 / (8 * Ds) + Rs * ls / (2 * Ds)) (ews : ws = 4 * ls / (Rs + 4 * ls)) :
    Fs / (4 * Ds) * (Rs ^ 2 - 0 ^ 2 + 2 * Rs * ls) / Fs = ts * (2 - ws) := by
  subst ews ets
  field_simp
  ring

/-- The mean stay n(Rs)/Fs of an atom landing at the rim is ws times the mean residence time ts. -/
theorem mean_stay_for_landing_at_rim (Rs ls Ds Fs ts ws : ℝ) (hRs : 0 < Rs) (hls : 0 < ls) (hDs : 0 < Ds) (hFs : 0 < Fs)
    (ets : ts = Rs ^ 2 / (8 * Ds) + Rs * ls / (2 * Ds)) (ews : ws = 4 * ls / (Rs + 4 * ls)) :
    Fs / (4 * Ds) * (Rs ^ 2 - Rs ^ 2 + 2 * Rs * ls) / Fs = ts * ws := by
  subst ews ets
  field_simp
  ring

/-- The ratio of the adatom density at the centre to that at the rim is 1 + Rs/(2·ls). -/
theorem centre_to_rim_density_ratio (Rs ls Ds Fs : ℝ) (hRs : 0 < Rs) (hls : 0 < ls) (hDs : 0 < Ds) (hFs : 0 < Fs)
    (hne : Fs / (4 * Ds) * (Rs ^ 2 - Rs ^ 2 + 2 * Rs * ls) ≠ 0) :
    Fs / (4 * Ds) * (Rs ^ 2 - 0 ^ 2 + 2 * Rs * ls) / (Fs / (4 * Ds) * (Rs ^ 2 - Rs ^ 2 + 2 * Rs * ls)) = 1 + Rs / (2 * ls) := by
  field_simp
  ring

end AdatomDensityAndResidenceTimeOn
